import Mathlib

/-!
# Recessed metal pads in bonded wafers: expansion factor and lateral stress at closure

Two recessed metal pads, of total thickness H and total recess D, face each other in cavities of bonded dielectric wafers. Each is attached to its floor and slides without friction along its side wall. Strains are small, and the dielectric expands unaffected by the pads. The metal is linearly elastic, isotropic or cubic with pad axis [100], with elastic constants c11 = C₁₁ and c12 = C₁₂, bulk modulus Bs and Poisson ratio nu = c12/(c11 + c12).

Heating by ΔT produces the misfit m = Δα ΔT, where Δα > 0 is the metal's expansion coefficient minus the dielectric's. While the gap is open, a pad of thickness h rises by Ks·m·h relative to its cavity, with expansion factor Ks = 3·Bs/c11 = 1 + 2·nu/(1 − nu). Its lateral stress is −Ms·m (tension positive), which becomes −(Ms/Ks)·D/H when the pads touch.
-/

open Real

namespace RecessedMetalPadsInBondedWafers

/-- For a positive Poisson ratio nu ≠ 1, the expansion factor 1 + 2·nu/(1 − nu) equals (1 + nu)/(1 − nu). -/
theorem expansion_factor_in_terms_of_poisson_ratio (nu : ℝ) (hnu : 0 < nu) (hne : 1 - nu ≠ 0) :
    1 + 2 * nu / (1 - nu) = (1 + nu) / (1 - nu) := by
  field_simp
  ring

/-- For positive c11 and c12, the lateral modulus Ms = (c11 + 2·c12)(c11 − c12)/c11 divided by the expansion factor Ks = 3·Bs/c11, with Bs = (c11 + 2·c12)/3, equals c11 − c12. -/
theorem lateral_modulus_over_expansion_factor_eq_c11_sub_c12 (c11 c12 Bs Ks Ms : ℝ) (hc11 : 0 < c11) (hc12 : 0 < c12) (eBs : Bs = (c11 + 2 * c12) / 3)
    (eKs : Ks = 3 * Bs / c11) (eMs : Ms = (c11 + 2 * c12) * (c11 - c12) / c11) :
    Ms / Ks = c11 - c12 := by
  subst eMs eKs eBs
  field_simp

end RecessedMetalPadsInBondedWafers
